import Mathlib

/-!
# Apparent band gap from an Arrhenius plot of intrinsic carrier density

In an intrinsic semiconductor with parabolic bands, constant masses and Boltzmann statistics, the carrier density nᵢ is proportional to T^(3/2) exp(−E/(2qT)), where T is the absolute temperature, q the Boltzmann constant and E the band gap. The negative slope of ln(nᵢ/T^(3/2)) against x = 1/(2qT) is the apparent gap E − T dE/dT. The Varshni gap is Gs = e0 − aT²/(T + b), with e0 its value at T = 0 and constants a and b; Ps is its apparent gap in closed form. Two readings are taken at temperatures t1 and t2. Three plotted points have abscissas u1, u2, u3 with mean um and ordinates v1, v2, v3 with mean vm. Two variations change the premises: the product of electron and hole masses varies as T^p, or a second valence band of mass m2 lies an energy D below the first, of mass m1.
-/

open Real

namespace ApparentBandGapFromAnArrhenius

/-- For the Varshni gap, the apparent gap E − T dE/dT equals e0 + abT²/(T + b)². -/
theorem apparent_gap_of_varshni_gap (T e0 a b Gs Ps : ℝ) (hT : 0 < T) (he0 : 0 < e0) (ha : 0 < a) (hb : 0 < b)
    (eGs : Gs = e0 - a * T ^ 2 / (T + b)) (ePs : Ps = e0 + a * b * T ^ 2 / (T + b) ^ 2) :
    Gs - T * deriv (fun T ↦ e0 - a * T ^ 2 / (T + b)) T = Ps := by
  subst ePs eGs
  have hder : HasDerivAt (fun T ↦ e0 - a * T ^ 2 / (T + b)) _ T :=
    ((((hasDerivAt_id' _).fun_pow 2).const_mul a).fun_div ((hasDerivAt_id' _).add_const b) (by positivity)).const_sub e0
  rw [hder.deriv]
  field_simp
  ring

/-- The derivative of the Varshni gap with respect to temperature is −aT(T + 2b)/(T + b)². -/
theorem temperature_derivative_of_varshni_gap (T e0 a b : ℝ) (hT : 0 < T) (he0 : 0 < e0) (ha : 0 < a) (hb : 0 < b) :
    deriv (fun T ↦ e0 - a * T ^ 2 / (T + b)) T = (-a) * T * (T + 2 * b) / (T + b) ^ 2 := by
  have hder : HasDerivAt (fun T ↦ e0 - a * T ^ 2 / (T + b)) _ T :=
    ((((hasDerivAt_id' _).fun_pow 2).const_mul a).fun_div ((hasDerivAt_id' _).add_const b) (by positivity)).const_sub e0
  rw [hder.deriv]
  ring

/-- The derivative of the apparent gap e0 + abT²/(T + b)² with respect to temperature is 2ab²T/(T + b)³. -/
theorem temperature_derivative_of_apparent_gap (T e0 a b : ℝ) (hT : 0 < T) (he0 : 0 < e0) (ha : 0 < a) (hb : 0 < b) :
    deriv (fun T ↦ e0 + a * b * T ^ 2 / (T + b) ^ 2) T = 2 * a * b ^ 2 * T / (T + b) ^ 3 := by
  have hder : HasDerivAt (fun T ↦ e0 + a * b * T ^ 2 / (T + b) ^ 2) _ T :=
    ((((hasDerivAt_id' _).fun_pow 2).const_mul (a * b)).fun_div (((hasDerivAt_id' _).add_const b).fun_pow 2) (by positivity)).const_add e0
  rw [hder.deriv]
  field_simp
  ring

/-- The Varshni gap equals the straight line e0 + ab − aT minus the remainder ab²/(T + b). -/
theorem varshni_gap_as_line_minus_remainder (T e0 a b Gs : ℝ) (hT : 0 < T) (he0 : 0 < e0) (ha : 0 < a) (hb : 0 < b)
    (eGs : Gs = e0 - a * T ^ 2 / (T + b)) :
    Gs = e0 + a * b - a * T - a * b ^ 2 / (T + b) := by
  subst eGs
  field_simp
  ring

/-- The chord of the Varshni gap curve through the temperatures t1 and t2 has the intercept e0 + ab·t1·t2/((t1 + b)(t2 + b)) at T = 0. -/
theorem varshni_chord_intercept_at_zero_temperature (e0 a b t1 t2 : ℝ) (he0 : 0 < e0) (ha : 0 < a) (hb : 0 < b) (ht1 : 0 < t1) (ht2 : 0 < t2)
    (hne : t2 - t1 ≠ 0) :
    (t2 * (e0 - a * t1 ^ 2 / (t1 + b)) - t1 * (e0 - a * t2 ^ 2 / (t2 + b))) / (t2 - t1) = e0 + a * b * t1 * t2 / ((t1 + b) * (t2 + b)) := by
  field_simp
  ring

/-- For three plotted points, the sum of the products of abscissa and ordinate deviations from their means is one third of the sum, over all pairs of points, of the products of abscissa and ordinate differences. -/
theorem three_point_deviation_products_as_pair_sum (u1 u2 u3 v1 v2 v3 um vm : ℝ) (eum : um = (u1 + u2 + u3) / 3)
    (evm : vm = (v1 + v2 + v3) / 3) :
    (u1 - um) * (v1 - vm) + (u2 - um) * (v2 - vm) + (u3 - um) * (v3 - vm) = ((u1 - u2) * (v1 - v2) + (u1 - u3) * (v1 - v3) + (u2 - u3) * (v2 - v3)) / 3 := by
  subst evm eum
  ring

/-- The term (3/2) ln T, which remains when ln nᵢ is plotted without division by T^(3/2), has the slope −3qT against x = 1/(2qT). -/
theorem slope_of_undivided_temperature_factor (T q : ℝ) (hT : 0 < T) (hq : 0 < q) :
    deriv (fun x ↦ 3 / 2 * log (1 / (2 * q * x))) (1 / (2 * q * T)) = (-3) * q * T := by
  have hder : HasDerivAt (fun x ↦ 3 / 2 * log (1 / (2 * q * x))) _ (1 / (2 * q * T)) :=
    (((hasDerivAt_const _ 1).fun_div ((hasDerivAt_id' _).const_mul (2 * q)) (by positivity)).log (by positivity)).const_mul (3 / 2)
  rw [hder.deriv]
  field_simp
  ring

/-- For a mass product that varies as T^p, the term (3/4) ln T^p has a slope against x = 1/(2qT) equal to −(3/2)qT² times the temperature derivative of ln T^p. -/
theorem slope_from_power_law_mass_product (T q p : ℝ) (hT : 0 < T) (hq : 0 < q) (hp : 0 < p) :
    deriv (fun x ↦ 3 / 4 * p * log (1 / (2 * q * x))) (1 / (2 * q * T)) = (-3) / 2 * q * T ^ 2 * deriv (fun T ↦ p * log T) T := by
  have hder1 : HasDerivAt (fun x ↦ 3 / 4 * p * log (1 / (2 * q * x))) _ (1 / (2 * q * T)) :=
    (((hasDerivAt_const _ 1).fun_div ((hasDerivAt_id' _).const_mul (2 * q)) (by positivity)).log (by positivity)).const_mul (3 / 4 * p)
  have hder2 : HasDerivAt (fun T ↦ p * log T) _ T :=
    ((hasDerivAt_id' _).log (by positivity)).const_mul p
  rw [hder1.deriv, hder2.deriv]
  field_simp
  ring

/-- Half the logarithm of the two-band sum m1^(3/2) + m2^(3/2) exp(−2xD) has a slope against x equal to −D times the second band's share of that sum. -/
theorem slope_from_second_valence_band (x D m1 m2 : ℝ) (hx : 0 < x) (hD : 0 < D) (hm1 : 0 < m1) (hm2 : 0 < m2) :
    deriv (fun x ↦ log ((√m1) ^ 3 + (√m2) ^ 3 * exp ((-2) * x * D)) / 2) x = (-D) * (√m2) ^ 3 * exp ((-2) * x * D) / ((√m1) ^ 3 + (√m2) ^ 3 * exp ((-2) * x * D)) := by
  have hder : HasDerivAt (fun x ↦ log ((√m1) ^ 3 + (√m2) ^ 3 * exp ((-2) * x * D)) / 2) _ x :=
    ((((((hasDerivAt_id' _).const_mul (-2)).mul_const D).exp.const_mul ((√m2) ^ 3)).const_add ((√m1) ^ 3)).log (by positivity)).div_const 2
  rw [hder.deriv]
  ring

end ApparentBandGapFromAnArrhenius
